import Mathlib

/-!
# Fastest bottom-up filling of a via: filling time and gain over constant current

A via of constant cross-section and initial depth Hp fills with metal from its flat floor alone. Ions arrive by one-dimensional, quasi-steady diffusion through an outer boundary layer of constant effective thickness ds and then over the remaining depth h. The limiting flux is DC/(h + ds), with D the effective diffusion coefficient and C the bath concentration. The flux may not exceed a fixed fraction s of this limit, 0 < s < 1. The coefficient ks is the product sWDC, with W the molar volume of the metal.

Running at the fraction s throughout is fastest and takes the time ((Hp + ds)² − ds²)/(2·ks). The largest admissible constant current takes Hp·(Hp + ds)/ks. The gain is the constant-current time divided by the shortest time. The theorems are algebraic identities for the shortest time and the gain, with Hp, ds and ks positive.
-/

open Real

namespace FastestBottomUpFillingOfA

/-- The expression ((Hp + ds)² − ds²)/(2·ks) for the shortest admissible filling time equals (Hp²/2 + Hp·ds)/ks. -/
theorem shortest_filling_time_expanded (ds ks Hp : ℝ) (hds : 0 < ds) (hks : 0 < ks) (hHp : 0 < Hp) :
    ((Hp + ds) ^ 2 - ds ^ 2) / (2 * ks) = (Hp ^ 2 / 2 + Hp * ds) / ks := by
  ring

/-- The expression 2·(Hp + ds)/(Hp + 2·ds) for the gain of the fastest current programme over constant current equals 1 + Hp/(Hp + 2·ds). -/
theorem gain_over_constant_current_eq_one_plus_fraction (ds Hp : ℝ) (hds : 0 < ds) (hHp : 0 < Hp) :
    2 * (Hp + ds) / (Hp + 2 * ds) = 1 + Hp / (Hp + 2 * ds) := by
  field_simp
  ring

end FastestBottomUpFillingOfA
